import Mathlib

/-!
# Copper from CuO deposition cycles and H₂ reduction: front flux and time per cycle

Copper is grown in blocks: n CuO atomic layer deposition cycles, each lasting tcy, then one H₂ step (CuO + H₂ → Cu + H₂O) costing a fixed overhead tov plus the reduction time. Temperature and pressure are fixed.

A planar front moves inward in a quasi-steady state. Once oxide is consumed to depth x, a Cu layer of thickness rr·x covers it; rr is the Cu-to-oxide thickness ratio. DD is the H₂ diffusivity in this layer, cs the constant H₂ concentration just inside the outer surface, kk the first-order rate constant at the front, and flux the H₂ flux. The concentration at the front is flux/kk.

A block's reduction time is taken as ta·n + tb·n², where ta·n comes from the interface reaction and tb·n² from diffusion. tau is the total block time divided by n. All quantities are positive reals.
-/

open Real

namespace CopperFromCuoDepositionCyclesAnd

/-- If flux = cs/(1/kk + rr·x/DD), then the diffusion flux through the Cu layer of thickness rr·x, from concentration cs at the surface to flux/kk at the front, equals the reaction flux, flux. -/
theorem diffusion_flux_equals_reaction_flux (x kk DD cs rr flux : ℝ) (hx : 0 < x) (hkk : 0 < kk) (hDD : 0 < DD) (hcs : 0 < cs)
    (hrr : 0 < rr) (eflux : flux = cs / (1 / kk + rr * x / DD)) :
    DD * (cs - flux / kk) / (rr * x) = flux := by
  subst eflux
  field_simp
  ring

/-- Lengthening a block from n to n + 1 oxide cycles changes the time per oxide cycle by tb − tov/(n(n + 1)). -/
theorem change_in_time_per_cycle_from_one_more_cycle (n ta tb tov tcy tau : ℝ) (hn : 0 < n) (hta : 0 < ta) (htb : 0 < tb) (htov : 0 < tov)
    (htcy : 0 < tcy) (etau : tau = (n * tcy + tov + ta * n + tb * n ^ 2) / n) :
    ((n + 1) * tcy + tov + ta * (n + 1) + tb * (n + 1) ^ 2) / (n + 1) - tau = tb - tov / (n * (n + 1)) := by
  subst etau
  field_simp
  ring

end CopperFromCuoDepositionCyclesAnd
